import Mathlib

/-!
# Level Broadening and Hole Density at the Ioffe-Regel Criterion in a Multivalley Crystal

Holes in a disordered crystal occupy g equivalent valleys at zero temperature. Each valley has an isotropic parabolic band and two spin states per wavevector, and is filled up to the Fermi wavenumber kf, measured from the valley centre. The total hole density is then g kf³/(3π²). Disorder scatters the holes elastically, with relaxation time tau at the Fermi energy. The Ioffe-Regel criterion, adopted here as a convention, sets the product of Fermi wavenumber and mean free path to 1.

In the theorems, m is the effective mass of a hole, hb is the reduced Planck constant ħ, and l is the mean free path. The Fermi energy, counted from the band edge into the band, is written out as hb² kf²/(2m), and the Fermi velocity as hb kf/m. In the first theorem the mean free path appears as Fermi velocity times tau.
-/

open Real

namespace LevelBroadeningAndHoleDensityAt

/-- The energy broadening ħ/τ equals twice the Fermi energy divided by the product of the Fermi wavenumber and the mean free path. -/
theorem broadening_eq_two_fermi_energy_div_wavenumber_mul_path (kf m tau hb : ℝ) (hkf : 0 < kf) (hm : 0 < m) (htau : 0 < tau) (hhb : 0 < hb) :
    hb / tau = 2 * (hb ^ 2 * kf ^ 2 / (2 * m)) / (kf * (hb * kf / m) * tau) := by
  field_simp

/-- When the Fermi wavenumber equals the inverse of the mean free path l, the total hole density is g/(3π²l³). -/
theorem hole_density_at_ioffe_regel_criterion (l g : ℝ) (hl : 0 < l) (hg : 0 < g) :
    g * (1 / l) ^ 3 / (3 * π ^ 2) = g / (3 * π ^ 2 * l ^ 3) := by
  ring

end LevelBroadeningAndHoleDensityAt
